import Mathlib

/-!
# Blake threshold of a gas nucleus: critical radius, critical tension and size exponent

A spherical nucleus in a liquid of constant surface tension sg holds vapour at constant pressure and a fixed amount of isothermal ideal gas. Dl > 0 is the ambient pressure minus the vapour pressure, and r0 is the rest radius. At radius y the gas pressure is (Dl + 2·sg/r0)·(r0/y)³ and the Laplace pressure is 2·sg/y. In equilibrium, their difference equals the liquid pressure minus the vapour pressure. The critical radius is rc = √(3·(Dl + 2·sg/r0)·r0³/(2·sg)).

The Blake threshold, the amplitude of slow acoustic forcing above which equilibrium is lost, is P_B = Dl + T, with critical tension T = 4·sg/(3·rc). In scaled form, x = Dl·r0/(2·sg), k = 2/(3√3), tau = T/Dl = k/(x·√(1 + x)) and P_B/Dl = 1 + tau. The local exponent nx = tau/(1 + tau)·(2 + 3x)/(2·(1 + x)) stands for −∂ln P_B/∂ln r0 at fixed sg and Dl.
-/

open Real

namespace BlakeThresholdOfAGasNucleus

/-- At the critical radius rc, the derivative of the gas pressure with respect to the radius is −2·sg/rc², which is the slope of the Laplace pressure there. The gas pressure is written with the Laplace pressure subtracted and added back. -/
theorem gas_pressure_slope_at_critical_radius (sg Dl r0 rc : ℝ) (hsg : 0 < sg) (hDl : 0 < Dl) (hr0 : 0 < r0)
    (erc : rc = √(3 * (Dl + 2 * sg / r0) * r0 ^ 3 / (2 * sg))) :
    deriv (fun y ↦ (Dl + 2 * sg / r0) * (r0 / y) ^ 3 - 2 * sg / y + 2 * sg / y) rc = (-2) * sg / rc ^ 2 := by
  subst erc
  have hder : HasDerivAt (fun y ↦ (Dl + 2 * sg / r0) * (r0 / y) ^ 3 - 2 * sg / y + 2 * sg / y) _ (√(3 * (Dl + 2 * sg / r0) * r0 ^ 3 / (2 * sg))) :=
    (((((hasDerivAt_const _ r0).fun_div (hasDerivAt_id' _) (by positivity)).fun_pow 3).const_mul (Dl + 2 * sg / r0)).fun_sub ((hasDerivAt_const _ (2 * sg)).fun_div (hasDerivAt_id' _) (by positivity))).fun_add ((hasDerivAt_const _ (2 * sg)).fun_div (hasDerivAt_id' _) (by positivity))
  rw [hder.deriv]
  grind

/-- At the critical radius rc, the gas pressure minus the Laplace pressure equals −4·sg/(3·rc), the negative of the critical tension. -/
theorem gas_minus_laplace_pressure_at_critical_radius (sg Dl r0 rc : ℝ) (hsg : 0 < sg) (hDl : 0 < Dl) (hr0 : 0 < r0)
    (erc : rc = √(3 * (Dl + 2 * sg / r0) * r0 ^ 3 / (2 * sg))) :
    (Dl + 2 * sg / r0) * (r0 / rc) ^ 3 - 2 * sg / rc = (-4) * sg / (3 * rc) := by
  subst erc
  grind

/-- For x > 0, −x times the derivative with respect to x of the logarithm of the scaled Blake threshold 1 + k/(x·√(1 + x)) equals nx = tau/(1 + tau)·(2 + 3x)/(2·(1 + x)). -/
theorem local_exponent_of_scaled_blake_threshold (x k tau nx : ℝ) (hx : 0 < x) (ek : k = 2 / (3 * √3)) (etau : tau = k / (x * √(1 + x)))
    (enx : nx = tau / (1 + tau) * (2 + 3 * x) / (2 * (1 + x))) :
    (-x) * deriv (fun x ↦ log (1 + 2 / (3 * √3) / (x * √(1 + x)))) x = nx := by
  subst enx etau ek
  have hder : HasDerivAt (fun x ↦ log (1 + 2 / (3 * √3) / (x * √(1 + x)))) _ x :=
    (((hasDerivAt_const _ (2 / (3 * √3))).fun_div ((hasDerivAt_id' _).fun_mul (((hasDerivAt_id' _).const_add 1).sqrt (by positivity))) (by positivity)).const_add 1).log (by positivity)
  rw [hder.deriv]
  field_simp
  rw [Real.sq_sqrt (by positivity)]
  ring

end BlakeThresholdOfAGasNucleus
